import Mathlib

/-!
# Non-interacting ions in an electric field with a Gaussian isokinetic thermostat

Classical ions without interatomic forces move in a constant field Ef along x. The vectors u and b collect the quantities pᵢ/√mᵢ and qᵢeₓ/√mᵢ (momenta pᵢ, masses mᵢ, charges qᵢ, unit vector eₓ). The equation of motion is du/dt = Ef·b − αu, with thermostat multiplier α = Ef·(b·u)/|u|².

The first theorem takes three-component vectors u = (u1, u2, u3) and b = (b1, b2, b3). Here bu is b·u, usq is |u|² (twice the kinetic energy), alfree is α, and dfree1, dfree2, dfree3 are the components of du/dt.

The cosine c of the angle between u and b obeys dc/dθ = 1 − c², where θ = Ef·|b|t/|u| is the reduced time. In the second theorem, th is θ, cc is the initial cosine, and ct is the solution c at th, taken as given.
-/

open Real

namespace NonInteractingIonsInAnElectric

/-- For three-component vectors u and b with positive components and a positive field, the thermostatted rate du/dt = Ef·b − αu is orthogonal to u. That is, u·du/dt, the rate of change of the kinetic energy, is zero. -/
theorem thermostatted_rate_orthogonal_to_scaled_momentum (u1 u2 u3 b1 b2 b3 Ef bu usq alfree dfree1 dfree2 dfree3 : ℝ) (hu1 : 0 < u1)
    (hu2 : 0 < u2) (hu3 : 0 < u3) (hb1 : 0 < b1) (hb2 : 0 < b2) (hb3 : 0 < b3) (hEf : 0 < Ef)
    (ebu : bu = b1 * u1 + b2 * u2 + b3 * u3) (eusq : usq = u1 ^ 2 + u2 ^ 2 + u3 ^ 2)
    (ealfree : alfree = Ef * bu / usq) (edfree1 : dfree1 = Ef * b1 - alfree * u1)
    (edfree2 : dfree2 = Ef * b2 - alfree * u2) (edfree3 : dfree3 = Ef * b3 - alfree * u3) :
    u1 * dfree1 + u2 * dfree2 + u3 * dfree3 = 0 := by
  subst edfree3 edfree2 edfree1 ealfree eusq ebu
  field_simp
  ring

/-- For positive initial cosine cc and positive reduced time th, the derivative of ln(cosh th + cc·sinh th) with respect to th equals the cosine ct = (cc + tanh th)/(1 + cc·tanh th). -/
theorem deriv_log_cosh_add_sinh_eq_direction_cosine (cc th ct : ℝ) (hcc : 0 < cc) (hth : 0 < th)
    (ect : ct = (cc + tanh th) / (1 + cc * tanh th)) :
    deriv (fun th ↦ log (cosh th + cc * sinh th)) th = ct := by
  subst ect
  have hder : HasDerivAt (fun th ↦ log (cosh th + cc * sinh th)) _ th :=
    ((hasDerivAt_id' _).cosh.fun_add ((hasDerivAt_id' _).sinh.const_mul cc)).log (by positivity)
  rw [hder.deriv]
  simp only [Real.sinh_eq, Real.cosh_eq, Real.tanh_eq_sinh_div_cosh]
  field_simp
  ring

end NonInteractingIonsInAnElectric
